import Mathlib

/-!
# Clustered dielectric breakdown: Pólya's urn rule for conducting columns

A transistor's gate dielectric, held at constant stress, is divided into M columns and breaks down when the first column conducts. At a fixed time, p is the probability that a column conducts, and Cs > 0 is the clustering parameter. The columns are inspected in turn. Pólya's urn rule is postulated: if i of the first j columns conduct, the next conducts with probability q(j, i) = p(Cs + i)/(Cs + jp), so q(0, 0) = p. The counts i and j are treated as real numbers. The variable x = Mp is the mean number of conducting columns. As M → ∞ at fixed x, the survival probability tends to S = (1 + x/Cs)^(−Cs), with cumulative hazard −ln S = Cs·ln(1 + x/Cs); log denotes the natural logarithm. The theorems are algebra and calculus steps in this model.
-/

open Real

namespace ClusteredDielectricBreakdownPLyaS

/-- If i of the first j columns conduct, the probability 1 − q(j, i) that the next is intact equals (Cs(1 − p) + (j − i)p)/(Cs + jp), where j − i is the number of intact columns already seen. -/
theorem next_column_intact_probability (Cs p i j : ℝ) (hCs : 0 < Cs) (hp : 0 < p) (hne : Cs + j * p ≠ 0) :
    1 - p * (Cs + i) / (Cs + j * p) = (Cs * (1 - p) + (j - i) * p) / (Cs + j * p) := by
  grind

/-- Under the urn rule, the sequence conducting, intact, intact has the same probability as the sequence intact, intact, conducting. -/
theorem conducting_first_or_last_of_three_equally_probable (Cs p : ℝ) (hCs : 0 < Cs) (hp : 0 < p) :
    p * (1 - p * (Cs + 1) / (Cs + p)) * (1 - p * (Cs + 1) / (Cs + 2 * p)) = (1 - p) * (1 - p * Cs / (Cs + p)) * p * Cs / (Cs + 2 * p) := by
  field_simp
  ring

/-- Summed over a conducting and an intact first column, the probability that the second column conducts is p·q(1, 1) + (1 − p)·q(1, 0) = p. -/
theorem second_column_conducts_with_probability_p (Cs p : ℝ) (hCs : 0 < Cs) (hp : 0 < p) :
    p * p * (Cs + 1) / (Cs + p) + (1 - p) * p * Cs / (Cs + p) = p := by
  field_simp
  ring

/-- For x > 0, the derivative of the limiting cumulative hazard Cs·ln(1 + x/Cs) with respect to x is Cs/(Cs + x). -/
theorem derivative_of_limiting_cumulative_hazard (x Cs : ℝ) (hx : 0 < x) (hCs : 0 < Cs) :
    deriv (fun x ↦ Cs * log (1 + x / Cs)) x = Cs / (Cs + x) := by
  have hder : HasDerivAt (fun x ↦ Cs * log (1 + x / Cs)) _ x :=
    ((((hasDerivAt_id' _).div_const Cs).const_add 1).log (by positivity)).const_mul Cs
  rw [hder.deriv]
  field_simp

end ClusteredDielectricBreakdownPLyaS
